import Mathlib

/-!
# Quantum oscillations of a two-dimensional Fermi pocket: density harmonics and amplitude prefactors

Independent, spin-degenerate electrons move in a plane in a perpendicular magnetic field Bs, with all bands at one chemical potential mu. Extensive quantities are per unit area; qq is the elementary charge and hb is ħ. A parabolic pocket has mass ms, band edge Ea, Landau-level spacing hw = hb·qq·Bs/ms, zero-field density of states rhoa = ms/(π·hb²) and oscillation frequency Fa in inverse field. Each level holds D = qq·Bs/(π·hb) states. The total smooth density of states is rhos, the pocket's share is w = rhoa/rhos, and Us = D²/(2π²·rhos) is an energy density. The oscillating grand potential is taken as given through its second harmonic. Ra and Ra2, independent of mu, damp the first and second harmonics through temperature and level broadening. The phase is named "the" for electrons, 2π(mu − Ea)/hw, and "thh" for holes, −2π(mu − Ea)/hw.
-/

open Real

namespace QuantumOscillationsOfATwoDimensional

/-- For an electron pocket with phase θ = the, minus the derivative with respect to mu of the two-harmonic grand potential (rhoa·hw²/(2π²))·(−Ra·cos θ + Ra2·cos(2θ)/4) is the oscillating density (rhoa·hw/π)·(−Ra·sin θ + Ra2·sin(2θ)/2). -/
theorem electron_pocket_density_two_harmonics (mu Ea hw rhoa Ra Ra2 the : ℝ) (hmu : 0 < mu) (hEa : 0 < Ea) (hhw : 0 < hw)
    (hrhoa : 0 < rhoa) (hRa : 0 < Ra) (hRa2 : 0 < Ra2) (ethe : the = 2 * π * (mu - Ea) / hw) :
    -deriv (fun mu ↦ rhoa * hw ^ 2 / (2 * π ^ 2) * ((-Ra) * cos (2 * π * (mu - Ea) / hw) + Ra2 * cos (2 * (2 * π * (mu - Ea) / hw)) / 4)) mu = rhoa * hw / π * ((-Ra) * sin the + Ra2 * sin (2 * the) / 2) := by
  subst ethe
  have hder : HasDerivAt (fun mu ↦ rhoa * hw ^ 2 / (2 * π ^ 2) * ((-Ra) * cos (2 * π * (mu - Ea) / hw) + Ra2 * cos (2 * (2 * π * (mu - Ea) / hw)) / 4)) _ mu :=
    ((((((hasDerivAt_id' _).sub_const Ea).const_mul (2 * π)).div_const hw).cos.const_mul (-Ra)).fun_add (((((((hasDerivAt_id' _).sub_const Ea).const_mul (2 * π)).div_const hw).const_mul 2).cos.const_mul Ra2).div_const 4)).const_mul (rhoa * hw ^ 2 / (2 * π ^ 2))
  rw [hder.deriv]
  field_simp
  ring

/-- For a hole pocket with phase θ = thh, minus the derivative with respect to mu of the two-harmonic grand potential is the oscillating density −(rhoa·hw/π)·(−Ra·sin θ + Ra2·sin(2θ)/2). -/
theorem hole_pocket_density_two_harmonics (mu Ea hw rhoa Ra Ra2 thh : ℝ) (hmu : 0 < mu) (hEa : 0 < Ea) (hhw : 0 < hw)
    (hrhoa : 0 < rhoa) (hRa : 0 < Ra) (hRa2 : 0 < Ra2)
    (ethh : thh = (-2) * π * (mu - Ea) / hw) :
    -deriv (fun mu ↦ rhoa * hw ^ 2 / (2 * π ^ 2) * ((-Ra) * cos ((-2) * π * (mu - Ea) / hw) + Ra2 * cos (2 * ((-2) * π * (mu - Ea) / hw)) / 4)) mu = (-rhoa) * hw / π * ((-Ra) * sin thh + Ra2 * sin (2 * thh) / 2) := by
  subst ethh
  have hder : HasDerivAt (fun mu ↦ rhoa * hw ^ 2 / (2 * π ^ 2) * ((-Ra) * cos ((-2) * π * (mu - Ea) / hw) + Ra2 * cos (2 * ((-2) * π * (mu - Ea) / hw)) / 4)) _ mu :=
    ((((((hasDerivAt_id' _).sub_const Ea).const_mul ((-2) * π)).div_const hw).cos.const_mul (-Ra)).fun_add (((((((hasDerivAt_id' _).sub_const Ea).const_mul ((-2) * π)).div_const hw).const_mul 2).cos.const_mul Ra2).div_const 4)).const_mul (rhoa * hw ^ 2 / (2 * π ^ 2))
  rw [hder.deriv]
  field_simp
  ring

/-- The energy density Us divided by the pocket's share w equals D·hw/(2π²), the prefactor of the pocket's oscillating grand potential. -/
theorem energy_scale_over_share_eq_grand_potential_prefactor (rhos Bs qq hb ms Us : ℝ) (hrhos : 0 < rhos) (hBs : 0 < Bs) (hqq : 0 < qq) (hhb : 0 < hb)
    (hms : 0 < ms) (eUs : Us = (qq * Bs / (π * hb)) ^ 2 / (2 * π ^ 2 * rhos)) :
    Us / (ms / (π * hb ^ 2) / rhos) = qq * Bs / (π * hb) * (hb * qq * Bs / ms) / (2 * π ^ 2) := by
  subst eUs
  field_simp

/-- With K = qq²/(π³·hb²·rhos), the magnetization prefactor K·Fa/w equals qq²·Fa/(π²·ms), in which the total density of states rhos has cancelled. -/
theorem magnetization_prefactor_independent_of_total_density_of_states (rhos Fa qq hb ms : ℝ) (hrhos : 0 < rhos) (hFa : 0 < Fa) (hqq : 0 < qq) (hhb : 0 < hb)
    (hms : 0 < ms) :
    qq ^ 2 / (π ^ 3 * hb ^ 2 * rhos) * Fa / (ms / (π * hb ^ 2) / rhos) = qq ^ 2 * Fa / (π ^ 2 * ms) := by
  field_simp

end QuantumOscillationsOfATwoDimensional
